# Missing overlap weight bounds the interpolation error of a fixed bounded kernel

## One coarse state and one fine state

Exciton calculations often need the electron–hole kernel \(K\) on a fine Brillouin-zone grid, where computing it is expensive. As a model, let one fixed operator \(K\) act on the periodic parts of the electron–hole states at all crystal momenta, and call these periodic parts states for short. Suppose the kernel is known only for one normalised coarse-grid state \(e\), and we want its element between \(e\) and the fine-grid state \(u=\cos\theta\,e+\sin\theta\,f\), with \(f\) normalised, orthogonal to \(e\), and \(0\le\theta\le\pi/2\). Then

\[
\langle u,Ke\rangle=\cos\theta\,\langle e,Ke\rangle+\sin\theta\,\langle f,Ke\rangle .
\]

Interpolation by overlaps keeps the first term. The lost term is at most \(\|K\|\sin\theta=\|K\|\sqrt{1-|\langle e,u\rangle|^2}\), where \(\|K\|\) is the operator norm.

## The bound for many coarse states

Let \(e_i\) be finitely many orthonormal coarse states, for example those at one coarse-grid point, \(u,v\) unit vectors, \(c_i=\langle e_i,u\rangle\) and \(d_j=\langle e_j,v\rangle\). Define the missing weights \(m_u=1-\sum_i|c_i|^2\) and \(m_v=1-\sum_j|d_j|^2\). Then

\[
\Bigl|\langle u,Kv\rangle-\sum_{i,j}\overline{c_i}\langle e_i,Ke_j\rangle d_j\Bigr|
\le\|K\|\bigl(\sqrt{m_u}+\sqrt{m_v}\bigr).
\]

For a fixed bounded kernel, the overlaps used in the interpolation thus also limit its error.

In Lean, `E` is a complex inner-product space, which need not be complete or finite-dimensional, and the finite type `ι` labels the coarse states. The inner product is linear in its second argument, as in Dirac notation. The kernel is a continuous linear map `K : E →L[ℂ] E`: its matrix elements between normalised states are all bounded by one finite number. This holds for every kernel matrix in a finite basis, but multiplication by the Coulomb interaction \(1/|\mathbf r_e-\mathbf r_h|\) is unbounded on square-integrable functions of the electron and hole positions. Hermiticity is not assumed. The hypotheses `he`, `hu` and `hv` state orthonormality and normalisation.

Two names need care: `interpolatedKernel` is a single matrix element, not an operator, and `u` stands for the periodic part of a fine-grid state, not for the whole Bloch state. Whole Bloch states at different crystal momenta are orthogonal, so their overlaps would vanish.

The model simplifies in two ways. First, it uses one operator `K` for both grids. In a real calculation, the kernel acting on the periodic parts changes with crystal momentum; the bound does not include that change. Second, it expands both `u` and `v` in one orthonormal set. Periodic parts at the same crystal momentum are orthonormal, but those at different momenta in general are not. The `e i` are therefore best read as the states at one coarse-grid point, not as those of the whole coarse grid.

## Projection, Pythagoras and two error terms

Write \(Pu=\sum_i c_ie_i\) and \(Pv=\sum_j d_je_j\). Expanding both sums gives

\[
\langle Pu,KPv\rangle=\sum_{i,j}\overline{c_i}\langle e_i,Ke_j\rangle d_j .
\]

Orthonormality gives \(\langle e_i,Pu\rangle=c_i\). Hence \(\|Pu\|^2=\sum_i|c_i|^2\), and \(u-Pu\) is orthogonal to every \(e_i\), so also to \(Pu\). By Pythagoras,

\[
1=\|Pu\|^2+\|u-Pu\|^2,
\]

so \(\|u-Pu\|^2=m_u\) and \(\|Pu\|\le1\). Likewise \(\|v-Pv\|^2=m_v\). Adding and subtracting \(\langle Pu,Kv\rangle\) gives

\[
\langle u,Kv\rangle-\langle Pu,KPv\rangle
=\langle u-Pu,Kv\rangle+\langle Pu,K(v-Pv)\rangle .
\]

By Cauchy–Schwarz and the operator norm, the terms are at most \(\sqrt{m_u}\,\|K\|\) and \(\|K\|\sqrt{m_v}\). The triangle inequality finishes the argument. If both missing weights vanish, interpolation is exact.

For equality, set \(r=u-Pu\) and \(K_jx=\langle e_j,x\rangle r\). Since \(Pe_j=e_j\) and \(K_je_j=r\), the error between \(u\) and \(e_j\) is \(\langle u-Pu,r\rangle=\|r\|^2\). The bound has the same value, because \(\|K_j\|=\|r\|\), \(m_u=\|r\|^2\) and \(e_j\) has no missing weight. This equality concerns pairs in which the second state is a coarse state.

## Numbers in two dimensions

Take \(e=(1,0)\), \(u=(0.8,0.6)\), \(v=(0.96,0.28)\) and

\[
K=\begin{pmatrix}2&1\\1&2\end{pmatrix},\qquad \|K\|=3 .
\]

The exact element is \(2(0.936)+0.8=2.672\), and the interpolated one is \(0.8\cdot2\cdot0.96=1.536\). The error is \(1.136\); the bound is \(3(0.6+0.28)=2.64\).

## The Lean file and its proof

```lean
import Mathlib

open scoped InnerProductSpace ComplexConjugate

namespace BSEKernelInterpolation

noncomputable section

variable {E ι : Type*} [NormedAddCommGroup E] [InnerProductSpace ℂ E] [Fintype ι]

/-- The part of a fine-grid state `u` that is expanded in the coarse-grid states `e i`,
with the overlaps `⟪e i, u⟫` as coefficients. -/
def coarsePart (e : ι → E) (u : E) : E := ∑ i, ⟪e i, u⟫_ℂ • e i

/-- One minus the summed squared overlaps of `u` with the coarse-grid states. -/
def missingWeight (e : ι → E) (u : E) : ℝ := 1 - ∑ i, ‖⟪e i, u⟫_ℂ‖ ^ 2

/-- The kernel element between fine-grid states `u` and `v`, interpolated from the
coarse-grid elements `⟪e i, K (e j)⟫` by means of the overlaps. -/
def interpolatedKernel (K : E →L[ℂ] E) (e : ι → E) (u v : E) : ℂ :=
  ∑ i, ∑ j, conj ⟪e i, u⟫_ℂ * ⟪e i, K (e j)⟫_ℂ * ⟪e j, v⟫_ℂ

/-- The interpolated kernel element is the matrix element of the kernel between the
coarse parts of the two fine-grid states. -/
theorem interpolatedKernel_eq (K : E →L[ℂ] E) (e : ι → E) (u v : E) :
    interpolatedKernel K e u v = ⟪coarsePart e u, K (coarsePart e v)⟫_ℂ := by
  unfold interpolatedKernel coarsePart
  rw [sum_inner]
  refine Finset.sum_congr rfl fun i _ => ?_
  rw [map_sum, inner_sum]
  refine Finset.sum_congr rfl fun j _ => ?_
  rw [map_smul, inner_smul_left, inner_smul_right]
  ring

/-- The inner product of a coarse part with any state is a sum over overlaps. -/
theorem coarsePart_inner (e : ι → E) (u w : E) :
    ⟪coarsePart e u, w⟫_ℂ = ∑ i, conj ⟪e i, u⟫_ℂ * ⟪e i, w⟫_ℂ := by
  rw [coarsePart, sum_inner]
  exact Finset.sum_congr rfl fun i _ => inner_smul_left _ _ _

/-- For orthonormal coarse-grid states, the squared norm of the coarse part is the
summed overlap weight. -/
theorem norm_sq_coarsePart {e : ι → E} (he : Orthonormal ℂ e) (u : E) :
    ‖coarsePart e u‖ ^ 2 = ∑ i, ‖⟪e i, u⟫_ℂ‖ ^ 2 := by
  have hz : ∀ z : ℂ, (conj z * z).re = ‖z‖ ^ 2 := by
    intro z
    rw [Complex.sq_norm, Complex.normSq_apply]
    simp [Complex.mul_re]
  have hc : ∀ i, ⟪e i, coarsePart e u⟫_ℂ = ⟪e i, u⟫_ℂ := fun i =>
    he.inner_right_fintype (fun k => ⟪e k, u⟫_ℂ) i
  rw [← inner_self_eq_norm_sq (𝕜 := ℂ) (coarsePart e u), coarsePart_inner,
    RCLike.re_to_complex, Complex.re_sum]
  refine Finset.sum_congr rfl fun i _ => ?_
  rw [hc, hz]

/-- For orthonormal coarse-grid states and a normalized fine-grid state, the squared norm
of what the coarse part leaves out is the missing weight. -/
theorem norm_sq_remainder {e : ι → E} (he : Orthonormal ℂ e) {u : E} (hu : ‖u‖ = 1) :
    ‖u - coarsePart e u‖ ^ 2 = missingWeight e u := by
  -- the remainder is orthogonal to the coarse part
  have h0 : ⟪coarsePart e u, u - coarsePart e u⟫_ℂ = 0 := by
    rw [coarsePart_inner]
    refine Finset.sum_eq_zero fun i _ => ?_
    have hc : ⟪e i, coarsePart e u⟫_ℂ = ⟪e i, u⟫_ℂ :=
      he.inner_right_fintype (fun k => ⟪e k, u⟫_ℂ) i
    rw [inner_sub_right, hc, sub_self, mul_zero]
  -- Pythagoras
  have h := norm_add_sq (𝕜 := ℂ) (coarsePart e u) (u - coarsePart e u)
  rw [h0, add_sub_cancel, hu, norm_sq_coarsePart he, map_zero] at h
  unfold missingWeight
  linarith

/-- **Kernel interpolation bound.** For orthonormal coarse-grid states and normalized
fine-grid states `u`, `v`, the interpolation error of a bounded kernel is at most its norm
times the sum of the square roots of the two missing weights. -/
theorem interpolation_error_le (K : E →L[ℂ] E) {e : ι → E} (he : Orthonormal ℂ e)
    {u v : E} (hu : ‖u‖ = 1) (hv : ‖v‖ = 1) :
    ‖⟪u, K v⟫_ℂ - interpolatedKernel K e u v‖ ≤
      ‖K‖ * (√(missingWeight e u) + √(missingWeight e v)) := by
  have hP : ‖coarsePart e u‖ ≤ 1 := by
    have h1 := norm_sq_coarsePart he u
    have h2 := norm_sq_remainder he hu
    unfold missingWeight at h2
    nlinarith [norm_nonneg (coarsePart e u), sq_nonneg ‖u - coarsePart e u‖]
  -- one error term for each fine-grid state
  have split : ⟪u, K v⟫_ℂ - interpolatedKernel K e u v =
      ⟪u - coarsePart e u, K v⟫_ℂ + ⟪coarsePart e u, K (v - coarsePart e v)⟫_ℂ := by
    rw [interpolatedKernel_eq, map_sub, inner_sub_left, inner_sub_right]
    ring
  have h1 : ‖⟪u - coarsePart e u, K v⟫_ℂ‖ ≤ ‖K‖ * ‖u - coarsePart e u‖ := by
    calc ‖⟪u - coarsePart e u, K v⟫_ℂ‖
        ≤ ‖u - coarsePart e u‖ * ‖K v‖ := norm_inner_le_norm _ _
      _ ≤ ‖u - coarsePart e u‖ * (‖K‖ * ‖v‖) :=
          mul_le_mul_of_nonneg_left (K.le_opNorm v) (norm_nonneg _)
      _ = ‖K‖ * ‖u - coarsePart e u‖ := by rw [hv]; ring
  have h2 : ‖⟪coarsePart e u, K (v - coarsePart e v)⟫_ℂ‖ ≤
      ‖K‖ * ‖v - coarsePart e v‖ := by
    calc ‖⟪coarsePart e u, K (v - coarsePart e v)⟫_ℂ‖
        ≤ ‖coarsePart e u‖ * ‖K (v - coarsePart e v)‖ := norm_inner_le_norm _ _
      _ ≤ 1 * (‖K‖ * ‖v - coarsePart e v‖) :=
          mul_le_mul hP (K.le_opNorm _) (norm_nonneg _) zero_le_one
      _ = ‖K‖ * ‖v - coarsePart e v‖ := one_mul _
  rw [split, ← norm_sq_remainder he hu, ← norm_sq_remainder he hv,
    Real.sqrt_sq (norm_nonneg _), Real.sqrt_sq (norm_nonneg _), mul_add]
  exact (norm_add_le _ _).trans (add_le_add h1 h2)

/-- For orthonormal coarse-grid states, interpolation is exact between normalized
fine-grid states whose missing weights both vanish. -/
theorem interpolation_exact (K : E →L[ℂ] E) {e : ι → E} (he : Orthonormal ℂ e)
    {u v : E} (hu : ‖u‖ = 1) (hv : ‖v‖ = 1)
    (hmu : missingWeight e u = 0) (hmv : missingWeight e v = 0) :
    interpolatedKernel K e u v = ⟪u, K v⟫_ℂ := by
  have h := interpolation_error_le K he hu hv
  rw [hmu, hmv, Real.sqrt_zero, add_zero, mul_zero] at h
  exact (sub_eq_zero.mp (norm_le_zero_iff.mp h)).symm

/-- The kernel, of rank at most one, that sends the coarse-grid state `e j` to the part of `u` left
out by the coarse grid, when `e j` is normalized. -/
def extremalKernel (e : ι → E) (u : E) (j : ι) : E →L[ℂ] E :=
  (innerSL ℂ (e j)).smulRight (u - coarsePart e u)

/-- The interpolation bound is sharp: for orthonormal coarse-grid states and any normalized
`u`, the extremal kernel attains it between `u` and the coarse-grid state `e j`. -/
theorem interpolation_error_sharp {e : ι → E} (he : Orthonormal ℂ e)
    {u : E} (hu : ‖u‖ = 1) (j : ι) :
    ‖⟪u, extremalKernel e u j (e j)⟫_ℂ
        - interpolatedKernel (extremalKernel e u j) e u (e j)‖ =
      ‖extremalKernel e u j‖ * (√(missingWeight e u) + √(missingWeight e (e j))) := by
  classical
  -- a coarse-grid state is its own coarse part
  have hj : coarsePart e (e j) = e j := by
    simp [coarsePart, orthonormal_iff_ite.mp he]
  have hK : extremalKernel e u j (e j) = u - coarsePart e u := by
    change ⟪e j, e j⟫_ℂ • (u - coarsePart e u) = u - coarsePart e u
    rw [orthonormal_iff_ite.mp he j j, if_pos rfl, one_smul]
  have hn : ‖extremalKernel e u j‖ = ‖u - coarsePart e u‖ := by
    rw [extremalKernel, ContinuousLinearMap.norm_smulRight_apply, innerSL_apply_norm,
      he.1 j, one_mul]
  -- both sides equal the squared norm of the remainder
  rw [interpolatedKernel_eq, hj, hK, ← inner_sub_left, hn,
    ← norm_sq_remainder he hu, ← norm_sq_remainder he (he.1 j), hj, sub_self, norm_zero,
    Real.sqrt_sq (norm_nonneg _), Real.sqrt_sq le_rfl, add_zero,
    inner_self_eq_norm_sq_to_K, norm_pow, RCLike.norm_ofReal, abs_norm, sq]

end

end BSEKernelInterpolation
```

```lean
#print axioms BSEKernelInterpolation.interpolation_error_le
#print axioms BSEKernelInterpolation.interpolation_exact
#print axioms BSEKernelInterpolation.interpolation_error_sharp
```

```
'BSEKernelInterpolation.interpolation_error_le' depends on axioms: [propext, Classical.choice, Quot.sound]
'BSEKernelInterpolation.interpolation_exact' depends on axioms: [propext, Classical.choice, Quot.sound]
'BSEKernelInterpolation.interpolation_error_sharp' depends on axioms: [propext, Classical.choice, Quot.sound]
```

`interpolatedKernel_eq` identifies the double sum with \(\langle Pu,KPv\rangle\) by moving sums and scalars through the inner product and `K`. `coarsePart_inner` expands an inner product with \(Pu\), and `norm_sq_coarsePart` uses it to find \(\|Pu\|^2\). In `norm_sq_remainder`, `h0` is the orthogonality and `norm_add_sq` supplies Pythagoras.

In `interpolation_error_le`, `hP` is \(\|Pu\|\le1\), `split` is the two-term identity, and `h1` and `h2` bound its terms. `interpolation_exact` sets both missing weights to zero, which forces the error to vanish.

`extremalKernel` is \(K_j\). In `interpolation_error_sharp`, `hj`, `hK` and `hn` establish \(Pe_j=e_j\), \(K_je_j=r\) and \(\|K_j\|=\|r\|\); the final rewriting reduces both sides to \(\|r\|^2\).
